import Mathlib

/-!
# Classical Ion–Atom Scattering in Inverse-Power Potentials

An ion of mass M1 and kinetic energy E meets a free atom of mass M2 at rest and gives it the kinetic energy T. The collision is classical, non-relativistic and elastic, with potential energy V(r) = K/r^s at separation r, K > 0 and s ≥ 1. The impact parameter is b, and v is the ion's initial speed.

The impulse approximation gives the momentum transfer GK/(v b^s), with G = 2√π Γ((s+1)/2)/Γ(s/2). Its extrapolation to wide angles sets this equal to the exact momentum transfer, √(2 M2 T). The Coulomb case, s = 1, uses the exact orbit instead.

For the exact orbit with s = 3, u = r_min/r, where r_min is the distance of closest approach, and k = V(r_min)/Ec, where Ec is the centre-of-mass energy. Energy conservation at r_min gives b²/r_min² = 1 − k.
-/

open Real

namespace ClassicalIonAtomScatteringInInverse

/-- The expression for b^(2s) from the extrapolated impulse relation equals the mass ratio M1/M2 times (GK/2)², divided by ET. -/
theorem extrapolated_impact_parameter_power_regrouped (G K E T M1 M2 : ℝ) (hG : 0 < G) (hK : 0 < K) (hE : 0 < E) (hT : 0 < T) (hM1 : 0 < M1)
    (hM2 : 0 < M2) :
    M1 * G ^ 2 * K ^ 2 / (4 * M2 * E * T) = M1 / M2 * (G * K / 2) ^ 2 / (E * T) := by
  ring

/-- For the exact Coulomb orbit, minus the derivative of the area πb² with respect to the transferred energy T is Rutherford's differential cross-section π M1 K²/(M2 E T²). -/
theorem rutherford_cross_section_from_coulomb_impact_area (K E T M1 M2 : ℝ) (hK : 0 < K) (hE : 0 < E) (hT : 0 < T) (hM1 : 0 < M1) (hM2 : 0 < M2) :
    -deriv (fun T ↦ π * (K * (M1 + M2) / (2 * M2 * E)) ^ 2 * (4 * M1 * M2 * E / ((M1 + M2) ^ 2 * T) - 1)) T = π * M1 * K ^ 2 / (M2 * E * T ^ 2) := by
  have hder : HasDerivAt (fun T ↦ π * (K * (M1 + M2) / (2 * M2 * E)) ^ 2 * (4 * M1 * M2 * E / ((M1 + M2) ^ 2 * T) - 1)) _ T :=
    (((hasDerivAt_const _ (4 * M1 * M2 * E)).fun_div ((hasDerivAt_id' _).const_mul ((M1 + M2) ^ 2)) (by positivity)).sub_const 1).const_mul (π * (K * (M1 + M2) / (2 * M2 * E)) ^ 2)
  rw [hder.deriv]
  field_simp
  ring

/-- For the r⁻³ potential, the expression 1 − V(r)/Ec − b²/r² under the root of the deflection integral, written in u and k, has the factor 1 − u, which vanishes at the closest approach. -/
theorem inverse_cube_radicand_factors_at_closest_approach (u k : ℝ) (hu : 0 < u) (hk : 0 < k) :
    1 - k * u ^ 3 - (1 - k) * u ^ 2 = (1 - u) * (1 + u + k * u ^ 2) := by
  ring

end ClassicalIonAtomScatteringInInverse
